import Mathlib

/-!
# Stability of an intermediate oxide between the metal and a higher oxide

A metal M and its oxides MOₐ and MO_b, with 0 < a < b oxygen atoms per metal atom (for FeO and Fe₃O₄, a = 1 and b = 4/3), are pure, stoichiometric, mutually insoluble solids with pressure-independent Gibbs energies and no interface or strain energy. An ideal gas at temperature T is an oxygen reservoir with potential u = RT ln(p(O₂)/p°) per mole of O₂, where p° is the standard pressure. The symbols ga and gb are the oxides' standard Gibbs energies of formation per mole of metal. Oxidising one mole of metal changes the total Gibbs energy by ω(a) = ga − a·u/2 or ω(b) = gb − b·u/2; the metal has ω(0) = 0. The phase with the lowest ω is stable. The potentials of the couples M/MOₐ, MOₐ/MO_b and M/MO_b are μ₁ = 2·ga/a, μ₂ = 2(gb − ga)/(b − a) and μ₃ = 2·gb/b.
-/

open Real

namespace StabilityOfAnIntermediateOxideBetween

/-- Per mole of metal, the Gibbs energy of MOₐ relative to the metal, ω(a) − ω(0), equals (a/2)(μ₁ − u). -/
theorem intermediate_oxide_energy_relative_to_metal (a ga u : ℝ) (ha : 0 < a) :
    ga - a * u / 2 = a / 2 * (2 * ga / a - u) := by
  field_simp

/-- Per mole of metal, the Gibbs energy of MOₐ relative to MO_b, ω(a) − ω(b), equals ((b − a)/2)(u − μ₂). -/
theorem intermediate_oxide_energy_relative_to_higher_oxide (a b ga gb u : ℝ) (ha : 0 < a) (hb : 0 < b) (hne : b - a ≠ 0) :
    ga - a * u / 2 - (gb - b * u / 2) = (b - a) / 2 * (u - 2 * (gb - ga) / (b - a)) := by
  field_simp
  ring

/-- The Gibbs energy a·ω(b) − b·ω(a) of the disproportionation b MOₐ → (b − a) M + a MO_b equals a·gb − b·ga, whatever the oxygen potential u. -/
theorem disproportionation_energy_independent_of_oxygen_potential (a b ga gb u : ℝ) (ha : 0 < a) (hb : 0 < b) :
    a * (gb - b * u / 2) - b * (ga - a * u / 2) = a * gb - b * ga := by
  ring

/-- The difference μ₂ − μ₁ between the oxygen potentials of the couples MOₐ/MO_b and M/MOₐ equals twice the disproportionation Gibbs energy a·gb − b·ga, divided by a(b − a). -/
theorem couple_potential_gap_proportional_to_disproportionation_energy (a b ga gb : ℝ) (ha : 0 < a) (hb : 0 < b) (hne : b - a ≠ 0) (hne1 : a * (b - a) ≠ 0) :
    2 * (gb - ga) / (b - a) - 2 * ga / a = 2 * (a * gb - b * ga) / (a * (b - a)) := by
  field_simp
  ring

/-- The oxygen potential μ₃ of the couple M/MO_b is the weighted mean of μ₁ and μ₂, with weights a/b and (b − a)/b respectively. -/
theorem metal_higher_oxide_potential_is_weighted_mean (a b ga gb : ℝ) (ha : 0 < a) (hb : 0 < b) (hne : b - a ≠ 0) :
    2 * gb / b = a / b * (2 * ga / a) + (b - a) / b * (2 * (gb - ga) / (b - a)) := by
  field_simp
  ring

end StabilityOfAnIntermediateOxideBetween
